import Mathlib

/-!
# Dipolar Poisson-Boltzmann theory: dipole weights and field equations on a lattice and in a gas

An electrolyte at a charged electrode is modelled as a mean-field lattice of Ns sites per volume, each holding an ion of charge ±qq or a solvent dipole of moment pp. The bulk solvent fraction is sg; each ion species has (1−sg)/2. Ef is the field, psi the potential, th is kT, ee the vacuum permittivity, and u = pp·Ef/th.

A dipole at angle θ to the field has the orientation-averaged weight ⟨exp(u cos θ)⟩: wL = sinh(u)/u for a free rotor, w3 for three levels. G and G3 are the respective u-derivatives, mL and m3 the mean alignments ⟨cos θ⟩.

With rotors, the site partition sum is Zs = sg·wL + (1−sg)·cosh(qq·psi/th). The free-energy density is f = −ee·Ef²/2 − Ns·th·ln(Zs); for ideal gases of ions and dipoles, Zs−1 replaces ln(Zs). The displacement is D = −∂f/∂Ef.
-/

open Real

namespace DipolarPoissonBoltzmannTheoryDipoleWeights

/-- For u > 0, the derivative of the free-rotor weight sinh(u)/u is G = cosh(u)/u − sinh(u)/u². -/
theorem rotor_weight_derivative (u G : ℝ) (hu : 0 < u) (eG : G = cosh u / u - sinh u / u ^ 2) :
    deriv (fun u ↦ sinh u / u) u = G := by
  subst eG
  have hder : HasDerivAt (fun u ↦ sinh u / u) _ u :=
    (hasDerivAt_id' _).sinh.fun_div (hasDerivAt_id' _) (by positivity)
  rw [hder.deriv]
  field_simp

/-- The Boltzmann factors of the levels cos θ = 1, 0, −1, weighted by 1/6, 2/3, 1/6, sum to w3 = (2 + cosh u)/3. -/
theorem three_level_weight_closed_form (u w3 : ℝ) (hu : 0 < u) (ew3 : w3 = (2 + cosh u) / 3) :
    exp u / 6 + 2 / 3 + exp (-u) / 6 = w3 := by
  subst ew3
  simp only [Real.sinh_eq, Real.cosh_eq, Real.tanh_eq_sinh_div_cosh]
  field_simp
  ring

/-- For u > 0, the derivative of the three-level weight (2 + cosh u)/3 is G3 = sinh(u)/3. -/
theorem three_level_weight_derivative (u G3 : ℝ) (hu : 0 < u) (eG3 : G3 = sinh u / 3) :
    deriv (fun u ↦ (2 + cosh u) / 3) u = G3 := by
  subst eG3
  have hder : HasDerivAt (fun u ↦ (2 + cosh u) / 3) _ u :=
    ((hasDerivAt_id' _).cosh.const_add 2).div_const 3
  rw [hder.deriv]
  ring

/-- For rotors on the lattice, at positive field and potential and with Zs ≠ 0, the displacement −∂f/∂Ef equals ee·Ef + sg·Ns·pp·G/Zs, with G taken at u = pp·Ef/th. -/
theorem lattice_rotor_displacement (Ef psi pp th Ns ee qq sg Zs : ℝ) (hEf : 0 < Ef) (hpsi : 0 < psi) (hpp : 0 < pp)
    (hth : 0 < th) (hNs : 0 < Ns) (hee : 0 < ee) (hqq : 0 < qq) (hsg : 0 < sg) (hne : Zs ≠ 0)
    (eZs : Zs = sg * sinh (pp * Ef / th) / (pp * Ef / th) + (1 - sg) * cosh (qq * psi / th)) :
    -deriv (fun Ef ↦ (-ee) * Ef ^ 2 / 2 - Ns * th * log (sg * sinh (pp * Ef / th) / (pp * Ef / th) + (1 - sg) * cosh (qq * psi / th))) Ef = ee * Ef + sg * Ns * pp * (cosh (pp * Ef / th) / (pp * Ef / th) - sinh (pp * Ef / th) / (pp * Ef / th) ^ 2) / Zs := by
  subst eZs
  have hder : HasDerivAt (fun Ef ↦ (-ee) * Ef ^ 2 / 2 - Ns * th * log (sg * sinh (pp * Ef / th) / (pp * Ef / th) + (1 - sg) * cosh (qq * psi / th))) _ Ef :=
    ((((hasDerivAt_id' _).fun_pow 2).const_mul (-ee)).div_const 2).fun_sub ((((((((hasDerivAt_id' _).const_mul pp).div_const th).sinh.const_mul sg).fun_div (((hasDerivAt_id' _).const_mul pp).div_const th) (by positivity)).add_const ((1 - sg) * cosh (qq * psi / th))).log (by positivity)).const_mul (Ns * th))
  rw [hder.deriv]
  field_simp
  ring

/-- For rotors on the lattice, at positive field and potential and with Zs ≠ 0, ∂f/∂psi equals the ionic charge density −(1−sg)·Ns·qq·sinh(qq·psi/th)/Zs. -/
theorem lattice_free_energy_potential_derivative_eq_charge_density (Ef psi pp th Ns ee qq sg Zs : ℝ) (hEf : 0 < Ef) (hpsi : 0 < psi) (hpp : 0 < pp)
    (hth : 0 < th) (hNs : 0 < Ns) (hee : 0 < ee) (hqq : 0 < qq) (hsg : 0 < sg) (hne : Zs ≠ 0)
    (eZs : Zs = sg * sinh (pp * Ef / th) / (pp * Ef / th) + (1 - sg) * cosh (qq * psi / th)) :
    deriv (fun psi ↦ (-ee) * Ef ^ 2 / 2 - Ns * th * log (sg * sinh (pp * Ef / th) / (pp * Ef / th) + (1 - sg) * cosh (qq * psi / th))) psi = (-(1 - sg)) * Ns * qq * sinh (qq * psi / th) / Zs := by
  subst eZs
  have hder : HasDerivAt (fun psi ↦ (-ee) * Ef ^ 2 / 2 - Ns * th * log (sg * sinh (pp * Ef / th) / (pp * Ef / th) + (1 - sg) * cosh (qq * psi / th))) _ psi :=
    (((((((hasDerivAt_id' _).const_mul qq).div_const th).cosh.const_mul (1 - sg)).const_add (sg * sinh (pp * Ef / th) / (pp * Ef / th))).log (by positivity)).const_mul (Ns * th)).const_sub ((-ee) * Ef ^ 2 / 2)
  rw [hder.deriv]
  field_simp

/-- For ideal gases of ions and rotors, at positive field and potential, the displacement −∂f/∂Ef equals ee·Ef + sg·Ns·pp·G, with G taken at u = pp·Ef/th. -/
theorem gas_rotor_displacement (Ef psi pp th Ns ee qq sg : ℝ) (hEf : 0 < Ef) (hpsi : 0 < psi) (hpp : 0 < pp)
    (hth : 0 < th) (hNs : 0 < Ns) (hee : 0 < ee) (hqq : 0 < qq) (hsg : 0 < sg) :
    -deriv (fun Ef ↦ (-ee) * Ef ^ 2 / 2 - Ns * th * (sg * sinh (pp * Ef / th) / (pp * Ef / th) + (1 - sg) * cosh (qq * psi / th) - 1)) Ef = ee * Ef + sg * Ns * pp * (cosh (pp * Ef / th) / (pp * Ef / th) - sinh (pp * Ef / th) / (pp * Ef / th) ^ 2) := by
  have hder : HasDerivAt (fun Ef ↦ (-ee) * Ef ^ 2 / 2 - Ns * th * (sg * sinh (pp * Ef / th) / (pp * Ef / th) + (1 - sg) * cosh (qq * psi / th) - 1)) _ Ef :=
    ((((hasDerivAt_id' _).fun_pow 2).const_mul (-ee)).div_const 2).fun_sub ((((((((hasDerivAt_id' _).const_mul pp).div_const th).sinh.const_mul sg).fun_div (((hasDerivAt_id' _).const_mul pp).div_const th) (by positivity)).add_const ((1 - sg) * cosh (qq * psi / th))).sub_const 1).const_mul (Ns * th))
  rw [hder.deriv]
  field_simp
  ring

/-- For ideal gases of ions and rotors, at positive field and potential, ∂f/∂psi equals the ionic charge density −(1−sg)·Ns·qq·sinh(qq·psi/th). -/
theorem gas_free_energy_potential_derivative_eq_charge_density (Ef psi pp th Ns ee qq sg : ℝ) (hEf : 0 < Ef) (hpsi : 0 < psi) (hpp : 0 < pp)
    (hth : 0 < th) (hNs : 0 < Ns) (hee : 0 < ee) (hqq : 0 < qq) (hsg : 0 < sg) :
    deriv (fun psi ↦ (-ee) * Ef ^ 2 / 2 - Ns * th * (sg * sinh (pp * Ef / th) / (pp * Ef / th) + (1 - sg) * cosh (qq * psi / th) - 1)) psi = (-(1 - sg)) * Ns * qq * sinh (qq * psi / th) := by
  have hder : HasDerivAt (fun psi ↦ (-ee) * Ef ^ 2 / 2 - Ns * th * (sg * sinh (pp * Ef / th) / (pp * Ef / th) + (1 - sg) * cosh (qq * psi / th) - 1)) _ psi :=
    (((((((hasDerivAt_id' _).const_mul qq).div_const th).cosh.const_mul (1 - sg)).const_add (sg * sinh (pp * Ef / th) / (pp * Ef / th))).sub_const 1).const_mul (Ns * th)).const_sub ((-ee) * Ef ^ 2 / 2)
  rw [hder.deriv]
  field_simp

/-- For u > 0, the logarithmic derivative of the three-level weight is the mean alignment m3 = sinh(u)/(2 + cosh u). -/
theorem three_level_alignment_eq_log_weight_derivative (u m3 : ℝ) (hu : 0 < u) (em3 : m3 = sinh u / (2 + cosh u)) :
    deriv (fun u ↦ log ((2 + cosh u) / 3)) u = m3 := by
  subst em3
  have hder : HasDerivAt (fun u ↦ log ((2 + cosh u) / 3)) _ u :=
    (((hasDerivAt_id' _).cosh.const_add 2).div_const 3).log (by positivity)
  rw [hder.deriv]
  field_simp

/-- For u > 0, the mean alignment G/wL of a free rotor equals the Langevin function mL = coth u − 1/u. -/
theorem rotor_alignment_eq_langevin_function (u G mL wL : ℝ) (hu : 0 < u) (eG : G = cosh u / u - sinh u / u ^ 2)
    (emL : mL = cosh u / sinh u - 1 / u) (ewL : wL = sinh u / u) :
    G / wL = mL := by
  subst ewL emL eG
  field_simp

end DipolarPoissonBoltzmannTheoryDipoleWeights
